import Mathlib

/-!
# Chemical potentials from a sample molar Gibbs energy

A homogeneous binary phase at fixed temperature and pressure contains the amounts n1 and n2 of components 1 and 2, both positive. The mole fraction of component 2 is x = n2/(n1 + n2). Interface energies and external fields are left out. The molar Gibbs energy is given the sample form g(x) = c1 x³ + c2 eˣ, where c1 and c2 are positive constant coefficients; this form is an illustrative choice, not a model of a particular mixture. The total Gibbs energy is (n1 + n2) g(x), and its derivative with respect to the amount of one component, with the other amount fixed, is the chemical potential of that component. The variable w stands for the mole fraction when g is differentiated, and g′ is the derivative of g with respect to mole fraction.
-/

open Real

namespace ChemicalPotentialsFromASampleMolar

/-- For the molar Gibbs energy g(x) = c1 x³ + c2 eˣ, the derivative of the total Gibbs energy with respect to n1 at fixed n2 equals g − x g′, taken at x = n2/(n1 + n2). -/
theorem chemical_potential_component_one_for_sample_gibbs_energy (n1 n2 c1 c2 : ℝ) (hn1 : 0 < n1) (hn2 : 0 < n2) (hc1 : 0 < c1) (hc2 : 0 < c2) :
    deriv (fun n1 ↦ (n1 + n2) * (c1 * (n2 / (n1 + n2)) ^ 3 + c2 * exp (n2 / (n1 + n2)))) n1 = c1 * (n2 / (n1 + n2)) ^ 3 + c2 * exp (n2 / (n1 + n2)) - n2 / (n1 + n2) * deriv (fun w ↦ c1 * w ^ 3 + c2 * exp w) (n2 / (n1 + n2)) := by
  have hder1 : HasDerivAt (fun n1 ↦ (n1 + n2) * (c1 * (n2 / (n1 + n2)) ^ 3 + c2 * exp (n2 / (n1 + n2)))) _ n1 :=
    ((hasDerivAt_id' _).add_const n2).fun_mul (((((hasDerivAt_const _ n2).fun_div ((hasDerivAt_id' _).add_const n2) (by positivity)).fun_pow 3).const_mul c1).fun_add (((hasDerivAt_const _ n2).fun_div ((hasDerivAt_id' _).add_const n2) (by positivity)).exp.const_mul c2))
  have hder2 : HasDerivAt (fun w ↦ c1 * w ^ 3 + c2 * exp w) _ (n2 / (n1 + n2)) :=
    (((hasDerivAt_id' _).fun_pow 3).const_mul c1).fun_add ((hasDerivAt_id' _).exp.const_mul c2)
  rw [hder1.deriv, hder2.deriv]
  field_simp
  ring

/-- For the molar Gibbs energy g(x) = c1 x³ + c2 eˣ, the derivative of the total Gibbs energy with respect to n2 at fixed n1 equals g + (1 − x) g′, taken at x = n2/(n1 + n2). -/
theorem chemical_potential_component_two_for_sample_gibbs_energy (n1 n2 c1 c2 : ℝ) (hn1 : 0 < n1) (hn2 : 0 < n2) (hc1 : 0 < c1) (hc2 : 0 < c2) :
    deriv (fun n2 ↦ (n1 + n2) * (c1 * (n2 / (n1 + n2)) ^ 3 + c2 * exp (n2 / (n1 + n2)))) n2 = c1 * (n2 / (n1 + n2)) ^ 3 + c2 * exp (n2 / (n1 + n2)) + (1 - n2 / (n1 + n2)) * deriv (fun w ↦ c1 * w ^ 3 + c2 * exp w) (n2 / (n1 + n2)) := by
  have hder1 : HasDerivAt (fun n2 ↦ (n1 + n2) * (c1 * (n2 / (n1 + n2)) ^ 3 + c2 * exp (n2 / (n1 + n2)))) _ n2 :=
    ((hasDerivAt_id' _).const_add n1).fun_mul (((((hasDerivAt_id' _).fun_div ((hasDerivAt_id' _).const_add n1) (by positivity)).fun_pow 3).const_mul c1).fun_add (((hasDerivAt_id' _).fun_div ((hasDerivAt_id' _).const_add n1) (by positivity)).exp.const_mul c2))
  have hder2 : HasDerivAt (fun w ↦ c1 * w ^ 3 + c2 * exp w) _ (n2 / (n1 + n2)) :=
    (((hasDerivAt_id' _).fun_pow 3).const_mul c1).fun_add ((hasDerivAt_id' _).exp.const_mul c2)
  rw [hder1.deriv, hder2.deriv]
  field_simp

end ChemicalPotentialsFromASampleMolar
